import Mathlib

/-!
# Potential of an interface dipole at the edge of a two-dimensional semiconductor

A metal with the plane face x = 0 fills the region x < 0 and touches the edge of a semiconductor sheet. The region x > 0 is a uniform dielectric of permittivity ε, and nothing varies along y. A thin dipole layer covers the sheet edge and raises the potential by ΔV. It consists of line charges parallel to y in front of the face, together with their image charges in the metal. There is no other charge in x > 0, and the potential is zero on the metal face.

In the theorems, x is the distance from the metal face, d the distance of a line charge from the face (its image lies at −d), and s the height of the line charge minus that of the field point. The height of the field point above the mid-plane of the sheet is z, and a is half the sheet thickness.
-/

open Real

namespace PotentialOfAnInterfaceDipoleAt

/-- The potential of a line charge λ per unit length and its image, in units of λ/ε, has the derivative x / (π (x² + s²)) with respect to the distance d at d = 0. -/
theorem line_charge_and_image_potential_deriv_at_zero_distance (x s : ℝ) (hx : 0 < x) (hne : (x - 0) ^ 2 + s ^ 2 ≠ 0) (hne1 : π * (x ^ 2 + s ^ 2) ≠ 0) :
    deriv (fun d ↦ log (((x + d) ^ 2 + s ^ 2) / ((x - d) ^ 2 + s ^ 2)) / (4 * π)) 0 = x / (π * (x ^ 2 + s ^ 2)) := by
  have hder : HasDerivAt (fun d ↦ log (((x + d) ^ 2 + s ^ 2) / ((x - d) ^ 2 + s ^ 2)) / (4 * π)) _ 0 :=
    ((((((hasDerivAt_id' _).const_add x).fun_pow 2).add_const (s ^ 2)).fun_div ((((hasDerivAt_id' _).const_sub x).fun_pow 2).add_const (s ^ 2)) (by positivity)).log (by positivity)).div_const (4 * π)
  rw [hder.deriv]
  field_simp
  ring

/-- The derivative of the dipole layer's potential, in units of ΔV, with respect to the height z is the difference of x / (x² + (a + z)²) and x / (x² + (a − z)²), divided by π. -/
theorem edge_dipole_potential_deriv_height (x a z : ℝ) (hx : 0 < x) (ha : 0 < a) (hne : x ^ 2 + (a + z) ^ 2 ≠ 0)
    (hne1 : x ^ 2 + (a - z) ^ 2 ≠ 0) :
    deriv (fun z ↦ (arctan ((a - z) / x) + arctan ((a + z) / x)) / π) z = (x / (x ^ 2 + (a + z) ^ 2) - x / (x ^ 2 + (a - z) ^ 2)) / π := by
  have hder : HasDerivAt (fun z ↦ (arctan ((a - z) / x) + arctan ((a + z) / x)) / π) _ z :=
    ((((hasDerivAt_id' _).const_sub a).div_const x).arctan.fun_add (((hasDerivAt_id' _).const_add a).div_const x).arctan).div_const π
  rw [hder.deriv]
  field_simp
  ring

end PotentialOfAnInterfaceDipoleAt
